import Mathlib

/-!
# Fourier-transformed coupling of the square-lattice J₁–J₂ model

Classical spins S_i of equal length sit on a square lattice with unit spacing and periodic boundaries. Each nearest-neighbour bond has energy j1 S_i·S_j and each diagonal bond has energy j2 S_i·S_j. Writing the total energy as −Σ_i Σ_j J_ij S_i·S_j over ordered pairs gives couplings J_ij of −j1/2 and −j2/2. Their Fourier transform at wavevector q = (q_x, q_y) is J(q) = −j1 (a + b) − 2 j2 a b, where a = cos q_x and b = cos q_y. A single-q spiral of spins of length S has energy −S² J(q) per spin.
-/

open Real

namespace FourierTransformedCouplingOfTheSquare

/-- J(q) is a weighted sum of its values for parallel spins (a = b = 1), Néel order (a = b = −1) and the two stripe orders (a = −b = ±1). The weight of each corner is a product of one factor (1 ± a)/2 and one factor (1 ± b)/2. -/
theorem coupling_transform_eq_weighted_sum_of_corner_values (j1 j2 a b : ℝ) :
    (-j1) * (a + b) - 2 * j2 * a * b = (1 + a) * (1 + b) / 4 * ((-2) * j1 - 2 * j2) + (1 - a) * (1 - b) / 4 * (2 * j1 - 2 * j2) + ((1 + a) * (1 - b) + (1 - a) * (1 + b)) / 4 * 2 * j2 := by
  ring

/-- For j2 = j1/2, the Fourier-transformed coupling J(q) equals j1 [1 − (1 + cos q_x)(1 + cos q_y)]. -/
theorem coupling_transform_factorization_at_j2_eq_half_j1 (j1 a b : ℝ) :
    (-j1) * (a + b) - j1 * a * b = j1 * (1 - (1 + a) * (1 + b)) := by
  ring

end FourierTransformedCouplingOfTheSquare
